import Mathlib

/-!
# WHAM for umbrella windows: likelihood gradient and parameters of a coupled quadratic free-energy surface

Biased simulations (windows) give histograms of two O–H distances r₁, r₂ in a water trimer, on the lattice r = r_c+zΔ. The weighted histogram analysis method (WHAM) maximises Φ = ΣᵢMᵢaᵢ − Σₛmₛ ln(ΣⱼMⱼbⱼₛexp(aⱼ)) (windows i, j; bins s). For two windows and one bin, MA, MB are frame numbers divided by statistical inefficiencies; v1, v2 are the window free energies aᵢ in units of k_BT; b1, b2 are the biases' Boltzmann factors in that bin; mA sums its counts, likewise divided, over windows.

The free energy is assumed to be κ[(r₁−r₀)²+(r₂−r₀)²]/2 + J(r₁−r₀)(r₂−r₀) + const, with stiffness κ, coupling J and preferred distance r₀. The lattice coordinates of r₁, r₂, r₀ are z1, z2, z0; kk = κΔ²/(k_BT) and jj = JΔ²/(k_BT). The fit parameters are u1 = −z0(kk+jj), u2 = kk and u3 = jj, so z0 = −u1/(u2+u3).
-/

open Real

namespace WhamForUmbrellaWindowsLikelihoodGradient

/-- For two windows and a single bin's term, the derivative of Φ with respect to the first window's reduced free energy v1 is MA minus the pooled count mA times that window's share of the bin, MA·b1·exp(v1)/(MA·b1·exp(v1) + MB·b2·exp(v2)). -/
theorem wham_objective_deriv_two_windows_one_bin (MA MB mA b1 b2 v1 v2 : ℝ) (hMA : 0 < MA) (hMB : 0 < MB) (hmA : 0 < mA) (hb1 : 0 < b1)
    (hb2 : 0 < b2) :
    deriv (fun v1 ↦ MA * v1 + MB * v2 - mA * log (MA * b1 * exp v1 + MB * b2 * exp v2)) v1 = MA - mA * MA * b1 * exp v1 / (MA * b1 * exp v1 + MB * b2 * exp v2) := by
  have hder : HasDerivAt (fun v1 ↦ MA * v1 + MB * v2 - mA * log (MA * b1 * exp v1 + MB * b2 * exp v2)) _ v1 :=
    (((hasDerivAt_id' _).const_mul MA).add_const (MB * v2)).fun_sub (((((hasDerivAt_id' _).exp.const_mul (MA * b1)).add_const (MB * b2 * exp v2)).log (by positivity)).const_mul mA)
  rw [hder.deriv]
  ring

/-- In lattice coordinates, the coupled quadratic free-energy surface is a linear combination of z1 + z2, (z1² + z2²)/2 and z1·z2 with coefficients −z0(kk + jj), kk and jj, plus the constant (kk + jj)·z0². -/
theorem coupled_quadratic_surface_expansion (kk z1 z2 z0 jj : ℝ) (hkk : 0 < kk) :
    kk * ((z1 - z0) ^ 2 + (z2 - z0) ^ 2) / 2 + jj * (z1 - z0) * (z2 - z0) = (-z0) * (kk + jj) * (z1 + z2) + kk * (z1 ^ 2 + z2 ^ 2) / 2 + jj * z1 * z2 + (kk + jj) * z0 ^ 2 := by
  ring

/-- For positive u1, u2, u3, the lattice coordinate −u1/(u2 + u3) of the preferred distance has the derivative (−u2 − u3)/(u2 + u3)² with respect to the linear coefficient u1. -/
theorem preferred_distance_deriv_linear_coefficient (u1 u2 u3 : ℝ) (hu1 : 0 < u1) (hu2 : 0 < u2) (hu3 : 0 < u3) :
    deriv (fun u1 ↦ (-u1) / (u2 + u3)) u1 = ((-u2) - u3) / (u2 + u3) ^ 2 := by
  have hder : HasDerivAt (fun u1 ↦ (-u1) / (u2 + u3)) _ u1 :=
    (hasDerivAt_id' _).fun_neg.div_const (u2 + u3)
  rw [hder.deriv]
  field_simp
  ring

/-- For positive u1, u2, u3, the lattice coordinate −u1/(u2 + u3) of the preferred distance has the derivative u1/(u2 + u3)² with respect to the reduced stiffness u2. -/
theorem preferred_distance_deriv_stiffness (u1 u2 u3 : ℝ) (hu1 : 0 < u1) (hu2 : 0 < u2) (hu3 : 0 < u3) :
    deriv (fun u2 ↦ (-u1) / (u2 + u3)) u2 = u1 / (u2 + u3) ^ 2 := by
  have hder : HasDerivAt (fun u2 ↦ (-u1) / (u2 + u3)) _ u2 :=
    (hasDerivAt_const _ (-u1)).fun_div ((hasDerivAt_id' _).add_const u3) (by positivity)
  rw [hder.deriv]
  ring

/-- For positive u1, u2, u3, the lattice coordinate −u1/(u2 + u3) of the preferred distance has the derivative u1/(u2 + u3)² with respect to the reduced coupling u3. -/
theorem preferred_distance_deriv_coupling (u1 u2 u3 : ℝ) (hu1 : 0 < u1) (hu2 : 0 < u2) (hu3 : 0 < u3) :
    deriv (fun u3 ↦ (-u1) / (u2 + u3)) u3 = u1 / (u2 + u3) ^ 2 := by
  have hder : HasDerivAt (fun u3 ↦ (-u1) / (u2 + u3)) _ u3 :=
    (hasDerivAt_const _ (-u1)).fun_div ((hasDerivAt_id' _).const_add u2) (by positivity)
  rw [hder.deriv]
  ring

end WhamForUmbrellaWindowsLikelihoodGradient
